import Mathlib

/-!
# Apparent efficiency of a copper anode that dissolves partly as Cu(I)

A copper anode dissolves as Cu(I) and Cu(II). Copper oxidation carries all current; no copper is etched or lost as particles; dissolved copper neither returns nor exchanges charge. The apparent efficiency is the mass lost divided by the two-electron Faraday value: twice the atoms dissolved per electron.

In the site model, a bare site irreversibly forms bound Cu(I) with rate constant a, releasing one electron. This intermediate dissolves with total rate constant b, leaving the site bare: a fraction y as Cu(I), releasing no electron, the rest as Cu(II), releasing one. For an initially bare site at time t, th is the occupation probability, Nd the mean number of atoms dissolved, and nel the mean number of electrons released; ths is the steady-state occupation. Their formulas enter as hypotheses.

In any mechanism with unchanged surface inventory, y + 2(1 − y) electrons pass per dissolved atom.
-/

open Real

namespace ApparentEfficiencyOfACopperAnode

/-- For t > 0, the occupation th = a/(a + b)·(1 − exp(−(a + b)t)) has time derivative a(1 − th) − b·th, the rate at which bound Cu(I) forms minus the rate at which it dissolves. -/
theorem occupation_satisfies_rate_equation (a b t th : ℝ) (ha : 0 < a) (hb : 0 < b) (ht : 0 < t)
    (eth : th = a / (a + b) * (1 - exp ((-(a + b)) * t))) :
    deriv (fun t ↦ a / (a + b) * (1 - exp ((-(a + b)) * t))) t = a * (1 - th) - b * th := by
  subst eth
  have hder : HasDerivAt (fun t ↦ a / (a + b) * (1 - exp ((-(a + b)) * t))) _ t :=
    (((hasDerivAt_id' _).const_mul (-(a + b))).exp.const_sub 1).const_mul (a / (a + b))
  rw [hder.deriv]
  field_simp
  ring

/-- The occupation a/(a + b)·(1 − exp(−(a + b)t)) vanishes at t = 0, corresponding to a bare site. -/
theorem occupation_initially_zero (a b : ℝ) (ha : 0 < a) (hb : 0 < b) :
    a / (a + b) * (1 - exp ((-(a + b)) * 0)) = 0 := by
  norm_num

/-- For t > 0, the electron release rate per site, a(1 − th) + (1 − y)·b·th, equals the time derivative of the occupation plus (2 − y) times the dissolution rate b·th. -/
theorem electron_rate_eq_storage_rate_plus_dissolution_term (a b t y th : ℝ) (ha : 0 < a) (hb : 0 < b) (ht : 0 < t) (hy : 0 < y)
    (eth : th = a / (a + b) * (1 - exp ((-(a + b)) * t))) :
    a * (1 - th) + (1 - y) * b * th = deriv (fun t ↦ a / (a + b) * (1 - exp ((-(a + b)) * t))) t + (2 - y) * b * th := by
  subst eth
  have hder : HasDerivAt (fun t ↦ a / (a + b) * (1 - exp ((-(a + b)) * t))) _ t :=
    (((hasDerivAt_id' _).const_mul (-(a + b))).exp.const_sub 1).const_mul (a / (a + b))
  rw [hder.deriv]
  field_simp
  ring

/-- Given the electron count nel = (2 − y)·Nd + th, the apparent efficiency 2·Nd/nel equals 2/(2 − y)·(1 − th/nel), where th/nel is the share of the charge stored in bound Cu(I). -/
theorem transient_efficiency_in_terms_of_stored_charge_share (a b t y Nd th nel : ℝ) (ha : 0 < a) (hb : 0 < b) (ht : 0 < t) (hy : 0 < y)
    (hne : nel ≠ 0) (hne1 : 2 - y ≠ 0)
    (eNd : Nd = a * b / (a + b) * (t - (1 - exp ((-(a + b)) * t)) / (a + b)))
    (eth : th = a / (a + b) * (1 - exp ((-(a + b)) * t))) (enel : nel = (2 - y) * Nd + th) :
    2 * Nd / nel = 2 / (2 - y) * (1 - th / nel) := by
  subst enel eth eNd
  grind

/-- At the steady-state occupation ths = a/(a + b), twice the dissolution rate divided by the electron release rate equals 2/(2 − y), whatever the positive rate constants a and b. -/
theorem steady_state_efficiency_depends_only_on_cuprous_fraction (a b y ths : ℝ) (ha : 0 < a) (hb : 0 < b) (hy : 0 < y)
    (hne : a * (1 - ths) + (1 - y) * b * ths ≠ 0) (hne1 : 2 - y ≠ 0)
    (eths : ths = a / (a + b)) :
    2 * b * ths / (a * (1 - ths) + (1 - y) * b * ths) = 2 / (2 - y) := by
  subst eths
  grind

/-- With y + 2(1 − y) electrons per dissolved atom, the apparent efficiency minus one equals y/(2 − y). -/
theorem excess_efficiency_from_cuprous_fraction (y : ℝ) (hy : 0 < y) (hne : y + 2 * (1 - y) ≠ 0) (hne1 : 2 - y ≠ 0) :
    2 / (y + 2 * (1 - y)) - 1 = y / (2 - y) := by
  field_simp
  ring

/-- From the apparent efficiency η = 2/(2 − y), the fraction dissolving as Cu(I) is recovered as y = 2(1 − 1/η). -/
theorem cuprous_fraction_from_efficiency (y : ℝ) (hy : 0 < y) (hne : 2 / (2 - y) ≠ 0) (hne1 : 2 - y ≠ 0) :
    2 * (1 - 1 / (2 / (2 - y))) = y := by
  field_simp
  ring

end ApparentEfficiencyOfACopperAnode
